import Mathlib

/-!
# Two-point basis-set extrapolation: Schwenke coefficient, error and shift

Energies E_Y and E_X from basis sets with cardinal numbers X > Y > 0 are extrapolated by Ê = E_Y + FΔ, where Δ = E_X−E_Y and F is the Schwenke coefficient. Fitting E_n = Ê + A·f(n) gives F = ρ/(ρ−1), with ρ = f(Y)/f(X) > 1. For f(n) = (n+a)^(−p) with p > 0, the shift a satisfies (X+a)/(Y+a) = r, where r = ρ^(1/p).

The variables g and d change meaning between theorems. In the two coefficient theorems, g = ρ−1 and s = ln ρ. In the error theorem, g = F−1, elim is the basis-set limit E_∞, fx is the residual E_X−E_∞ of the larger basis, and d = E_Y−E_X = −Δ. In the two shift theorems, y = Y, d = X−Y and g = r−1.
-/

open Real

namespace TwoPointBasisSetExtrapolationSchwenke

/-- For a ratio ρ = 1 + g > 1, the coefficient F = ρ/(ρ − 1) gives back the ratio through the same formula: F/(F − 1) = ρ. -/
theorem ratio_to_coefficient_map_is_own_inverse (g : ℝ) (hg : 0 < g) (hne : (1 + g) / g - 1 ≠ 0) :
    (1 + g) / g / ((1 + g) / g - 1) = 1 + g := by
  field_simp
  ring

/-- For s = ln ρ > 0, the coefficient F = exp(s)/(exp(s) − 1) has the derivative dF/ds = −F(F − 1). -/
theorem coefficient_derivative_wrt_log_ratio (s : ℝ) (hs : 0 < s) (hne : exp s - 1 ≠ 0) :
    deriv (fun s ↦ exp s / (exp s - 1)) s = (-(exp s / (exp s - 1))) * (exp s / (exp s - 1) - 1) := by
  have hder : HasDerivAt (fun s ↦ exp s / (exp s - 1)) _ s :=
    (hasDerivAt_id' _).exp.fun_div ((hasDerivAt_id' _).exp.sub_const 1) hne
  rw [hder.deriv]
  field_simp
  ring

/-- For E_Y > E_X > E_∞ > 0 and F > 1, the error of the estimate is Ê − E_∞ = (F − F*)Δ. Here F* = (fx + d)/d is the residual of the smaller basis divided by E_Y − E_X. -/
theorem extrapolation_error_eq_coefficient_mismatch_times_step (d g fx elim : ℝ) (hd : 0 < d) (hg : 0 < g) (hfx : 0 < fx) (helim : 0 < elim) :
    elim + fx + d + (1 + g) * (-d) - elim = (1 + g - (fx + d) / d) * (-d) := by
  field_simp
  ring

/-- For X > Y > 0 and r > 1, the shift a = (X − rY)/(r − 1) satisfies (X + a)/(Y + a) = r, provided Y + a ≠ 0. -/
theorem shift_reproduces_prescribed_ratio (y d g : ℝ) (hy : 0 < y) (hd : 0 < d) (hg : 0 < g)
    (hne : y + (y + d - (1 + g) * y) / g ≠ 0) :
    (y + d + (y + d - (1 + g) * y) / g) / (y + (y + d - (1 + g) * y) / g) = 1 + g := by
  grind

/-- For X > Y > 0 and r > 1, the shift (X − rY)/(r − 1) equals (X − Y)/(r − 1) − Y. -/
theorem shift_in_terms_of_cardinal_gap (y d g : ℝ) (hy : 0 < y) (hd : 0 < d) (hg : 0 < g) :
    (y + d - (1 + g) * y) / g = d / g - y := by
  field_simp
  ring

end TwoPointBasisSetExtrapolationSchwenke
